import Mathlib

/-!
# Newton Steps for the Field in a Resistor with Velocity Saturation

A uniform n-type semiconductor resistor carries a prescribed current density cur, without diffusion current, and the electric field is found by iteration. Here fld is the magnitude of the field, crit the critical field, mlow the low-field mobility, and qn the elementary charge times the electron density. The mobility is modelled as mob = mlow/(1 + fld/crit), and the equation to solve is qn·mob·fld − cur = 0.

The ratio r = cur/(qn·mlow·crit) compares the current density with its saturation value. For 0 < r < 1 the solution field is crit·r/(1 − r). In scaled form, x = fld/crit is the present iterate, x/(1 + x) − r is the residual, and nstep is the value of x after one Newton step with the full derivative.
-/

open Real

namespace NewtonStepsForTheFieldIn

/-- A Newton step that omits the derivative of the mobility takes the field fld to cur/(qn·mlow·crit) · (crit + fld). The new field is thus a linear function of the old one. -/
theorem lagged_mobility_step_linear_in_field (fld crit mlow qn cur mob : ℝ) (hfld : 0 < fld) (hcrit : 0 < crit) (hmlow : 0 < mlow)
    (hqn : 0 < qn) (hcur : 0 < cur) (emob : mob = mlow / (1 + fld / crit)) :
    fld - (qn * mob * fld - cur) / (qn * mob) = cur / (qn * mlow * crit) * (crit + fld) := by
  subst emob
  field_simp
  ring

/-- At the field crit·r/(1 − r), the logarithmic derivative of the mobility with respect to the logarithm of the field is −r. -/
theorem mobility_log_slope_at_solution_field (crit mlow r : ℝ) (hcrit : 0 < crit) (hmlow : 0 < mlow) (hr : 0 < r)
    (hne : mlow / (1 + crit * r / (1 - r) / crit) ≠ 0) (hne1 : 1 - r ≠ 0)
    (hne2 : 1 + crit * r / (1 - r) / crit ≠ 0) :
    (-(crit * r / (1 - r))) * deriv (fun fld ↦ mlow / (1 + fld / crit)) (crit * r / (1 - r)) / (mlow / (1 + crit * r / (1 - r) / crit)) = r := by
  have hder : HasDerivAt (fun fld ↦ mlow / (1 + fld / crit)) _ (crit * r / (1 - r)) :=
    (hasDerivAt_const _ mlow).fun_div (((hasDerivAt_id' _).div_const crit).const_add 1) (by positivity)
  rw [hder.deriv]
  field_simp
  ring

/-- A Newton step with the full derivative of the scaled residual takes the scaled field x to r(1 + x)² − x². -/
theorem full_newton_step_for_scaled_field (x r nstep : ℝ) (hx : 0 < x) (hr : 0 < r) (hne : deriv (fun x ↦ x / (1 + x)) x ≠ 0)
    (enstep : nstep = x - (x / (1 + x) - r) / deriv (fun x ↦ x / (1 + x)) x) :
    nstep = r * (1 + x) ^ 2 - x ^ 2 := by
  subst enstep
  have hder : HasDerivAt (fun x ↦ x / (1 + x)) _ x :=
    (hasDerivAt_id' _).fun_div ((hasDerivAt_id' _).const_add 1) (by positivity)
  rw [hder.deriv]
  field_simp
  ring

/-- After one full Newton step, the deviation of the scaled field from r/(1 − r) equals −(1 − r) times the square of the deviation before the step. -/
theorem full_newton_error_is_quadratic (x r nstep : ℝ) (hx : 0 < x) (hr : 0 < r) (hne : deriv (fun x ↦ x / (1 + x)) x ≠ 0)
    (hne1 : 1 - r ≠ 0)
    (enstep : nstep = x - (x / (1 + x) - r) / deriv (fun x ↦ x / (1 + x)) x) :
    nstep - r / (1 - r) = (-(1 - r)) * (x - r / (1 - r)) ^ 2 := by
  subst enstep
  have hder : HasDerivAt (fun x ↦ x / (1 + x)) _ x :=
    (hasDerivAt_id' _).fun_div ((hasDerivAt_id' _).const_add 1) (by positivity)
  rw [hder.deriv]
  field_simp
  ring

end NewtonStepsForTheFieldIn
